import Mathlib

/-!
# Critical slowing down in time-dependent Ginzburg–Landau models A and B

An order parameter φ has Ginzburg–Landau free-energy density ±rφ²/2 + uφ⁴/4 + cc(∇φ)²/2, with + above and − below the critical temperature; r is the magnitude of the quadratic coefficient. With μ the functional derivative of the free energy, φ obeys ∂φ/∂t = −Gam·μ (model A, non-conserved) or ∂φ/∂t = lam·∇²μ (model B, conserved), plus noise; the kinetic coefficients Gam and lam are constant. In the mean-field approximation, a mode of wave number k has inverse susceptibility cc/xi² + cc·k², where xi is the correlation length; the curvature cc/xi² equals r above and 2r below the transition. The mode's relaxation rate is its inverse susceptibility times Gam (A) or lam·k² (B). Further, x = k·xi, t is time, p the initial value of a uniform φ, kT the thermal energy, and q a single real mode amplitude. All variables except q are positive.
-/

open Real

namespace CriticalSlowingDownInTimeDependent

/-- At the same wave number k and the same distance from the critical temperature, the mean-field inverse susceptibility above divided by that below, which is the relaxation time below divided by that above, equals (1 + k²xi²)/(2 + k²xi²). Here xi is the correlation length above the transition. -/
theorem relaxation_time_ratio_below_to_above (cc k xi : ℝ) (hcc : 0 < cc) (hk : 0 < k) (hxi : 0 < xi) :
    (cc / xi ^ 2 + cc * k ^ 2) / (2 * (cc / xi ^ 2) + cc * k ^ 2) = (1 + k ^ 2 * xi ^ 2) / (2 + k ^ 2 * xi ^ 2) := by
  field_simp

/-- The function Y(t) = (1/p² − u/r)·exp(−2·Gam·r·t) + u/r satisfies dY/dt = 2·Gam·(−rY + u). This is the noiseless model A equation for Y = 1/φ² of a uniform field below the transition, where the quadratic coefficient is −r. -/
theorem inverse_square_solution_below_transition (r u Gam t p : ℝ) (hr : 0 < r) (hu : 0 < u) (hGam : 0 < Gam) (ht : 0 < t) (hp : 0 < p) :
    deriv (fun t ↦ (1 / p ^ 2 - u / r) * exp ((-2) * Gam * r * t) + u / r) t = 2 * Gam * ((-r) * ((1 / p ^ 2 - u / r) * exp ((-2) * Gam * r * t) + u / r) + u) := by
  have hder : HasDerivAt (fun t ↦ (1 / p ^ 2 - u / r) * exp ((-2) * Gam * r * t) + u / r) _ t :=
    (((hasDerivAt_id' _).const_mul ((-2) * Gam * r)).exp.const_mul (1 / p ^ 2 - u / r)).add_const (u / r)
  rw [hder.deriv]
  field_simp
  ring

/-- The function φ(t) = p/√(1 + 2·Gam·u·p²·t) satisfies dφ/dt = −Gam·u·φ³, the noiseless model A equation for a uniform field at the critical temperature. -/
theorem power_law_solution_at_critical_point (u Gam t p : ℝ) (hu : 0 < u) (hGam : 0 < Gam) (ht : 0 < t) (hp : 0 < p) :
    deriv (fun t ↦ p / √(1 + 2 * Gam * u * p ^ 2 * t)) t = (-Gam) * u * (p / √(1 + 2 * Gam * u * p ^ 2 * t)) ^ 3 := by
  have hder : HasDerivAt (fun t ↦ p / √(1 + 2 * Gam * u * p ^ 2 * t)) _ t :=
    (hasDerivAt_const _ p).fun_div ((((hasDerivAt_id' _).const_mul (2 * Gam * u * p ^ 2)).const_add 1).sqrt (by positivity)) (by positivity)
  rw [hder.deriv]
  ring

/-- For a single amplitude q with free energy F = rq²/2 + uq⁴/4, the Boltzmann weight P = exp(−F/kT) satisfies P·(rq + uq³) + kT·dP/dq = 0, so its Fokker–Planck probability flux vanishes. -/
theorem boltzmann_weight_has_zero_flux_single_mode (r u kT q : ℝ) (hr : 0 < r) (hu : 0 < u) (hkT : 0 < kT) :
    exp ((-(r * q ^ 2 / 2 + u * q ^ 4 / 4)) / kT) * (r * q + u * q ^ 3) + kT * deriv (fun q ↦ exp ((-(r * q ^ 2 / 2 + u * q ^ 4 / 4)) / kT)) q = 0 := by
  have hder : HasDerivAt (fun q ↦ exp ((-(r * q ^ 2 / 2 + u * q ^ 4 / 4)) / kT)) _ q :=
    ((((((hasDerivAt_id' _).fun_pow 2).const_mul r).div_const 2).fun_add ((((hasDerivAt_id' _).fun_pow 4).const_mul u).div_const 4)).fun_neg.div_const kT).exp
  rw [hder.deriv]
  field_simp
  ring

end CriticalSlowingDownInTimeDependent
